import Mathlib

/-!
# Line positions and a combination difference in a band of a linear molecule with centrifugal distortion

A linear molecule absorbs in a band with P and R branches. Each level has the rotational term F(J) = B·J(J+1) − D·J²(J+1)², in wavenumbers. Bu and Bl are the rotational constants B of the upper and lower level, Du and Dl their centrifugal distortion constants D, and v0 is the band origin. The running index m is J+1 for the line R(J) and −J for P(J), where J is the lower rotational quantum number. The product J(J+1) then equals m(m+1) in the upper level and m(m−1) in the lower. The line position f is v0 plus the upper term minus the lower term (hypothesis ef).

In the second theorem w is the lower quantum number J, and both levels share one distortion constant, Ds = Du = Dl, so the line positions are ν(m) = v0 + (Bu+Bl)m + (Bu−Bl)m² − 4·Ds·m³. All variables are real.
-/

open Real

namespace LinePositionsAndACombinationDifference

/-- With centrifugal distortion in both levels, the line position is the polynomial v0 + (Bu+Bl)m + (Bu−Bl−Du+Dl)m² − 2(Du+Dl)m³ − (Du−Dl)m⁴ in the running index m. -/
theorem line_position_is_quartic_in_running_index (m v0 Bu Bl Du Dl f : ℝ)
    (ef : f = v0 + Bu * m * (m + 1) - Bl * m * (m - 1) - Du * m ^ 2 * (m + 1) ^ 2 + Dl * m ^ 2 * (m - 1) ^ 2) :
    f = v0 + (Bu + Bl) * m + (Bu - Bl - Du + Dl) * m ^ 2 - 2 * (Du + Dl) * m ^ 3 - (Du - Dl) * m ^ 4 := by
  subst ef
  ring

/-- For equal distortion constants, the difference ν(w+1) − ν(−w) between the lines R(w) and P(w), which share their lower level, equals the difference F(w+1) − F(w−1) of the upper level's rotational terms, with constants Bu and Ds. -/
theorem r_minus_p_from_common_lower_level_eq_upper_term_difference (w v0 Bu Bl Ds : ℝ) :
    v0 + (Bu + Bl) * (w + 1) + (Bu - Bl) * (w + 1) ^ 2 - 4 * Ds * (w + 1) ^ 3 - (v0 + (Bu + Bl) * (-w) + (Bu - Bl) * (-w) ^ 2 - 4 * Ds * (-w) ^ 3) = Bu * (w + 1) * (w + 1 + 1) - Ds * (w + 1) ^ 2 * (w + 1 + 1) ^ 2 - (Bu * (w - 1) * (w - 1 + 1) - Ds * (w - 1) ^ 2 * (w - 1 + 1) ^ 2) := by
  ring

end LinePositionsAndACombinationDifference
